import Mathlib

/-!
# Nucleation barrier of a crystal in an undercooled melt

A spherical crystal nucleus forms in a melt at the temperature Ts, below the melting temperature T0. The nucleus is strain-free and incompressible, and its interfacial energy per area, gs, is isotropic and independent of the radius. Gs is the Gibbs energy released on freezing per volume of crystal. The work of forming a nucleus of radius r is 4πr²·gs − (4π/3)r³·Gs, and the critical radius is r = 2·gs/Gs.

The interfacial energy is attributed to configurations lost in the first liquid layer, which makes gs proportional to Ts. Crystal and liquid have equal molar heat capacities, and the molar volume of the crystal is constant. The barrier divided by the thermal energy kTs is then proportional to the square of Ts/(T0 − Ts), the ratio of temperature to undercooling.
-/

open Real

namespace NucleationBarrierOfACrystalIn

/-- At the critical radius 2·gs/Gs, the work of forming the spherical nucleus equals (16π/3)·gs³/Gs². -/
theorem nucleation_work_at_critical_radius (gs Gs : ℝ) (hgs : 0 < gs) (hGs : 0 < Gs) :
    4 * π * (2 * gs / Gs) ^ 2 * gs - 4 * π / 3 * (2 * gs / Gs) ^ 3 * Gs = 16 * π / 3 * gs ^ 3 / Gs ^ 2 := by
  field_simp
  ring

/-- The derivative of the ratio of temperature to undercooling, Ts/(T0 − Ts), with respect to Ts at fixed T0 is T0/(T0 − Ts)². -/
theorem deriv_temperature_undercooling_ratio (Ts T0 : ℝ) (hTs : 0 < Ts) (hT0 : 0 < T0) (hne : T0 - Ts ≠ 0) (hne1 : (T0 - Ts) ^ 2 ≠ 0) :
    deriv (fun Ts ↦ Ts / (T0 - Ts)) Ts = T0 / (T0 - Ts) ^ 2 := by
  have hder : HasDerivAt (fun Ts ↦ Ts / (T0 - Ts)) _ Ts :=
    (hasDerivAt_id' _).fun_div ((hasDerivAt_id' _).const_sub T0) hne
  rw [hder.deriv]
  ring

end NucleationBarrierOfACrystalIn
